import Mathlib

/-!
# Longitudinal vibration of an exponential horn with a mass at its tip

A lossless, linearly elastic horn of length L, density ρ and bar wave speed c vibrates axially at angular frequency ω, with plane cross-sections. The coordinate s = x/L runs from the free wide end (s = 0) to the tip (s = 1). The diameter is proportional to exp(−g·s), where g = ln N and N is the ratio of wide-end to tip diameter. With k = ω/c, the scaled wavenumber th satisfies th² + g² = k²L². The displacement, with unit amplitude at the wide end, is taken as

u(s) = exp(g·s)·(cos(th·s) − (g/th)·sin(th·s)).

The tip, of area S₁, carries a point mass m, and ep = m/(ρS₁L). Newton's law for this mass gives the tip condition du/ds = (th² + g²)·ep·u at s = 1. Derivatives are with respect to s; th, g and ep are positive.
-/

open Real

namespace LongitudinalVibrationOfAnExponentialHorn

/-- For s > 0, the slope of the displacement is du/ds = −((th² + g²)/th)·exp(g·s)·sin(th·s). -/
theorem displacement_slope (s th g : ℝ) (hs : 0 < s) (hth : 0 < th) (hg : 0 < g) :
    deriv (fun s ↦ exp (g * s) * (cos (th * s) - g / th * sin (th * s))) s = (-(th ^ 2 + g ^ 2)) / th * exp (g * s) * sin (th * s) := by
  have hder : HasDerivAt (fun s ↦ exp (g * s) * (cos (th * s) - g / th * sin (th * s))) _ s :=
    ((hasDerivAt_id' _).const_mul g).exp.fun_mul (((hasDerivAt_id' _).const_mul th).cos.fun_sub (((hasDerivAt_id' _).const_mul th).sin.const_mul (g / th)))
  rw [hder.deriv]
  field_simp
  ring

/-- At the tip s = 1, the difference du/ds − (th² + g²)·ep·u between the two sides of the tip condition equals −(th² + g²)·exp(g)/th times (1 − ep·g)·sin(th) + ep·th·cos(th). -/
theorem tip_condition_residual_factorization (th g ep : ℝ) (hth : 0 < th) (hg : 0 < g) (hep : 0 < ep) :
    deriv (fun s ↦ exp (g * s) * (cos (th * s) - g / th * sin (th * s))) 1 - (th ^ 2 + g ^ 2) * ep * (exp (g * 1) * (cos (th * 1) - g / th * sin (th * 1))) = (-(th ^ 2 + g ^ 2)) * exp g / th * ((1 - ep * g) * sin th + ep * th * cos th) := by
  have hder : HasDerivAt (fun s ↦ exp (g * s) * (cos (th * s) - g / th * sin (th * s))) _ 1 :=
    ((hasDerivAt_id' _).const_mul g).exp.fun_mul (((hasDerivAt_id' _).const_mul th).cos.fun_sub (((hasDerivAt_id' _).const_mul th).sin.const_mul (g / th)))
  rw [hder.deriv]
  field_simp
  ring

end LongitudinalVibrationOfAnExponentialHorn
